import Mathlib

/-!
# Screening and the 1s² energy of a two-electron ion through second order

Two electrons occupy the 1s² state around a fixed point nucleus of charge Zs, treated nonrelativistically in atomic units (energies in hartree). A screening potential sg/r, with screening constant sg, is added to each electron's potential energy −Zs/r, so the orbitals see the charge Zs − sg, assumed positive. The perturbation is the electron repulsion minus the screening potentials: 1/r₁₂ − sg/r₁ − sg/r₂, with r₁, r₂ the electron–nucleus distances and r₁₂ the electron–electron distance.

The energies of zeroth, first and second order are taken as given:
E₀ = −(Zs − sg)²,
E₁ = (5/8 − 2·sg)(Zs − sg),
E₂ = Kc + 5·sg/8 − sg².
Here Kc is the constant term of the unscreened 1/Zs series −Zs² + 5·Zs/8 + Kc + … of the ground energy. The theorems are algebraic identities for sums of these expressions, stated for positive Zs and sg.
-/

open Real

namespace ScreeningAndTheSEnergyOf

/-- The sum E₀ + E₁ equals its unscreened value −Zs² + 5·Zs/8 plus sg² − 5·sg/8, a shift that does not depend on the nuclear charge. -/
theorem energy_through_first_order_expanded (Zs sg : ℝ) (hZs : 0 < Zs) (hsg : 0 < sg) :
    (-(Zs - sg) ^ 2) + (5 / 8 - 2 * sg) * (Zs - sg) = (-Zs ^ 2) + 5 * Zs / 8 + sg ^ 2 - 5 * sg / 8 := by
  ring

/-- The sum E₀ + E₁ equals −(Zs − 5/16)² plus the square of the deviation of the screening constant sg from 5/16. -/
theorem energy_through_first_order_completed_square (Zs sg : ℝ) (hZs : 0 < Zs) (hsg : 0 < sg) :
    (-(Zs - sg) ^ 2) + (5 / 8 - 2 * sg) * (Zs - sg) = (-(Zs - 5 / 16) ^ 2) + (sg - 5 / 16) ^ 2 := by
  ring

/-- The sum E₀ + E₁ + E₂ equals −Zs² + 5·Zs/8 + Kc, which does not depend on the screening constant sg. -/
theorem energy_through_second_order_independent_of_screening (Zs sg Kc : ℝ) (hZs : 0 < Zs) (hsg : 0 < sg) :
    (-(Zs - sg) ^ 2) + (5 / 8 - 2 * sg) * (Zs - sg) + Kc + 5 * sg / 8 - sg ^ 2 = (-Zs ^ 2) + 5 * Zs / 8 + Kc := by
  ring

end ScreeningAndTheSEnergyOf
